import Mathlib

/-!
# Kink densities on a close-packed step and their Arrhenius slopes

A close-packed step on an fcc (001) surface is described by one integer height per atomic column. At each boundary between neighbouring columns, called a site, the edge may jump by any integer n. A jump costs |n|ε, with the kink energy ε > 0 independent of temperature. The jumps are independent, and neither sign is favoured.

The variable u = ε/(kT) is the kink energy divided by the thermal energy, and exp(−u) is the Boltzmann factor of a kink of depth one. In thermal equilibrium, 2/(exp u + 1) is the fraction of sites that carry a kink of any depth, and 1/sinh u is the mean of |n| per site. Derivatives are taken with respect to u. Minus the derivative of the logarithm of a density is its negative Arrhenius slope, taken against 1/(kT), in units of ε.
-/

open Real

namespace KinkDensitiesOnAClosePacked

/-- The fraction of kinked sites, written with the Boltzmann factor as 2 exp(−u)/(1 + exp(−u)), equals 2/(exp u + 1). -/
theorem kinked_fraction_boltzmann_form_eq_exp_form (u : ℝ) (hu : 0 < u) :
    2 * exp (-u) / (1 + exp (-u)) = 2 / (exp u + 1) := by
  simp only [Real.exp_add, Real.exp_sub, Real.exp_neg]
  field_simp

/-- The negative Arrhenius slope of the fraction of kinked sites, in units of the kink energy, is 1/(1 + exp(−u)). -/
theorem neg_arrhenius_slope_kinked_fraction (u : ℝ) (hu : 0 < u) :
    -deriv (fun u ↦ log (2 / (exp u + 1))) u = 1 / (1 + exp (-u)) := by
  have hder : HasDerivAt (fun u ↦ log (2 / (exp u + 1))) _ u :=
    ((hasDerivAt_const _ 2).fun_div ((hasDerivAt_id' _).exp.add_const 1) (by positivity)).log (by positivity)
  rw [hder.deriv]
  simp only [Real.exp_add, Real.exp_sub, Real.exp_neg]
  field_simp
  ring

/-- The negative Arrhenius slope of the mean of |n| per site, in units of the kink energy, is 1/tanh u. -/
theorem neg_arrhenius_slope_mean_kink_depth_per_site (u : ℝ) (hu : 0 < u) :
    -deriv (fun u ↦ log (1 / sinh u)) u = 1 / tanh u := by
  have hder : HasDerivAt (fun u ↦ log (1 / sinh u)) _ u :=
    ((hasDerivAt_const _ 1).fun_div (hasDerivAt_id' _).sinh (by positivity)).log (by positivity)
  rw [hder.deriv]
  simp only [Real.sinh_eq, Real.cosh_eq, Real.tanh_eq_sinh_div_cosh]
  field_simp
  ring

end KinkDensitiesOnAClosePacked
